import Mathlib

/-!
# Electron density profile in the subthreshold write transistor of a gain cell

A gain cell's storage node, at voltage V > 0 relative to the write bitline, leaks through an n-channel write transistor in weak inversion. The channel potential is taken as uniform, so electrons move by diffusion alone. With a uniform diffusion coefficient, steady flow and no generation or loss, the number N(z) of channel electrons per unit area is linear in z. Boltzmann statistics require N(L)/N(0) = exp(−y).

Here L > 0 is the channel length, z is the position along the channel from the bitline end (z = 0) to the node end (z = L), and y = qV/(kT) > 0 is the node voltage in units of the thermal voltage (q elementary charge, k Boltzmann constant, T temperature). The theorems concern the relative density profile N(z)/N(0) = 1 − (1 − exp(−y))·z/L.
-/

open Real

namespace ElectronDensityProfileInTheSubthreshold

/-- At the node end of the channel, z = L, the linear relative density profile equals the Boltzmann factor exp(−y). -/
theorem linear_density_profile_at_node_end_eq_boltzmann_factor (L y : ℝ) (hL : 0 < L) (hy : 0 < y) :
    1 - (1 - exp (-y)) * L / L = exp (-y) := by
  field_simp
  ring

/-- At any position z > 0, minus the derivative of the linear relative density profile with respect to z equals (1 − exp(−y))/L, independent of z. -/
theorem neg_gradient_of_linear_density_profile (z L y : ℝ) (hz : 0 < z) (hL : 0 < L) (hy : 0 < y) :
    -deriv (fun z ↦ 1 - (1 - exp (-y)) * z / L) z = (1 - exp (-y)) / L := by
  have hder : HasDerivAt (fun z ↦ 1 - (1 - exp (-y)) * z / L) _ z :=
    (((hasDerivAt_id' _).const_mul (1 - exp (-y))).div_const L).const_sub 1
  rw [hder.deriv]
  ring

end ElectronDensityProfileInTheSubthreshold
